import Mathlib

/-!
# Centrifugal stretching and the Raman O and S lines of a diatomic molecule

A diatomic molecule is modelled as a rotating harmonic oscillator with bond length r, equilibrium length rₑ and polarizability anisotropy g = gₑ+gₑ′(r−rₑ). Here x = (r−rₑ)/rₑ; s = B/ωₑ is the small ratio of rotational constant to vibrational wavenumber; k = gₑ/(rₑgₑ′), taken positive. The initial rotational quantum number J is treated as a positive real, and K = J(J+1). KS and KO are the final values K′ = J′(J′+1) for S lines (J′=J+2) and O lines (J′=J−2). Energies are in units of hcωₑ.

For the fundamental (v=0→1), the amplitude factor, meaning the Raman amplitude with centrifugal stretching divided by that without, is taken as 1−2ks(K′−K), to first order in s. Its square is the James–Klemperer intensity factor. The symbol rr denotes the S amplitude factor divided by the O amplitude factor at the same J.
-/

open Real

namespace CentrifugalStretchingAndTheRamanO

/-- The harmonic potential x²/(4s) plus the linearized centrifugal energy sK(1−2x) is a parabola of the same curvature, centred at x = 4s²K, with minimum value sK − 4s³K². -/
theorem linearized_centrifugal_term_shifts_oscillator_centre (J x s K : ℝ) (hJ : 0 < J) (hs : 0 < s) (eK : K = J * (J + 1)) :
    x ^ 2 / (4 * s) + s * K * (1 - 2 * x) = (x - 4 * s ^ 2 * K) ^ 2 / (4 * s) + s * K - 4 * s ^ 3 * K ^ 2 := by
  subst eK
  field_simp
  ring

/-- For an S line of the fundamental, the first-order amplitude factor 1 − 2ks(KS−K) equals 1 − 4ks(2J+3). -/
theorem fundamental_s_line_amplitude_factor (J s k K KS : ℝ) (hJ : 0 < J) (hs : 0 < s) (hk : 0 < k) (eK : K = J * (J + 1))
    (eKS : KS = (J + 2) * (J + 3)) :
    1 - 2 * k * s * (KS - K) = 1 - 4 * k * s * (2 * J + 3) := by
  subst eKS eK
  ring

/-- For an O line of the fundamental, the first-order amplitude factor 1 − 2ks(KO−K) equals 1 + 4ks(2J−1). -/
theorem fundamental_o_line_amplitude_factor (J s k K KO : ℝ) (hJ : 0 < J) (hs : 0 < s) (hk : 0 < k) (eK : K = J * (J + 1))
    (eKO : KO = (J - 2) * (J - 1)) :
    1 - 2 * k * s * (KO - K) = 1 + 4 * k * s * (2 * J - 1) := by
  subst eKO eK
  ring

/-- If rr is the ratio [1 − 4ks(2J+3)]/[1 + 4ks(2J−1)] of the first-order S and O amplitude factors, then k = (1−rr)/(4s[2J+3 + rr(2J−1)]), provided both denominators are nonzero. -/
theorem anisotropy_parameter_from_s_to_o_ratio (J s k rr : ℝ) (hJ : 0 < J) (hs : 0 < s) (hk : 0 < k)
    (hne : 1 + 4 * k * s * (2 * J - 1) ≠ 0)
    (hne1 : 4 * s * (2 * J + 3 + rr * (2 * J - 1)) ≠ 0)
    (err : rr = (1 - 4 * k * s * (2 * J + 3)) / (1 + 4 * k * s * (2 * J - 1))) :
    (1 - rr) / (4 * s * (2 * J + 3 + rr * (2 * J - 1))) = k := by
  subst err
  grind

end CentrifugalStretchingAndTheRamanO
